import Mathlib

/-!
# Running Kondo coupling in the leading-logarithm approximation

An impurity spin couples antiferromagnetically, with exchange J, to a conduction band of half-width D and constant density of states ρ per cell and spin direction, in zero magnetic field. The bare coupling is gs = ρJ > 0. In the leading-logarithm approximation, the parquet diagrams give du/dL = u² with u(0) = gs for the effective coupling u, where L = ln(D/(k_B T)) and T is the temperature. The solution is u = gs/(1 − gs·L) = 1/ln(T/T_K), with the Kondo temperature defined by k_B T_K = D·exp(−1/gs). The approximation assumes k_B T ≪ D and ln(T/T_K) ≫ 1.

In the first theorem, Ls is L = ln(D/(k_B T)). In the second, Ls is instead ln(T/T_K), and y = ln b describes replacing T_K by b·T_K, which turns the effective coupling into 1/(Ls − y).
-/

open Real

namespace RunningKondoCouplingInTheLeading

/-- For positive gs and Ls = ln(D/(k_B T)) with 1 − gs·Ls ≠ 0, the derivative of the effective coupling gs/(1 − gs·Ls) with respect to Ls equals the square of that coupling. -/
theorem running_coupling_deriv_eq_square (Ls gs : ℝ) (hLs : 0 < Ls) (hgs : 0 < gs) (hne : 1 - gs * Ls ≠ 0) :
    deriv (fun Ls ↦ gs / (1 - gs * Ls)) Ls = (gs / (1 - gs * Ls)) ^ 2 := by
  have hder : HasDerivAt (fun Ls ↦ gs / (1 - gs * Ls)) _ Ls :=
    (hasDerivAt_const _ gs).fun_div (((hasDerivAt_id' _).const_mul gs).const_sub 1) hne
  rw [hder.deriv]
  field_simp
  ring

/-- For Ls = ln(T/T_K) > 0, the derivative of the effective coupling 1/(Ls − y) with respect to y = ln b, the logarithm of the factor rescaling T_K, equals 1/Ls² at y = 0. This is the square of the coupling before rescaling. -/
theorem coupling_deriv_under_kondo_temperature_rescaling (Ls : ℝ) (hLs : 0 < Ls) (hne : Ls - 0 ≠ 0) :
    deriv (fun y ↦ 1 / (Ls - y)) 0 = 1 / Ls ^ 2 := by
  have hder : HasDerivAt (fun y ↦ 1 / (Ls - y)) _ 0 :=
    (hasDerivAt_const _ 1).fun_div ((hasDerivAt_id' _).const_sub Ls) (by positivity)
  rw [hder.deriv]
  ring

end RunningKondoCouplingInTheLeading
